import Mathlib

/-!
# Hubbard-I decoupling: atomic Green's function, self-energy and Hubbard bands

Lattice electrons, with one orbital per site and on-site repulsion U > 0, are treated in the paramagnetic Hubbard-I approximation. Energies are measured from the orbital level; nu is the occupation per site and spin; ek is the free band energy, ranging from −Db to Db (Db is half the bandwidth). At energy z (here real and positive), the isolated site has the Green's function gat = (1−nu)/z + nu/(z−U), with its zero at az = (1−nu)·U. The approximation gives 1/G = 1/gat − ek, whose poles Ep = (U+ek+Sq)/2 and Em = (U+ek−Sq)/2 trace the upper and lower Hubbard bands, with weights (1±xk/Sq)/2. Both rise with ek. Here xk = ek−(1−2·nu)·U, Sq = √(xk²+4·nu·(1−nu)·U²), and Sq2 is the square root of the pole equation's discriminant. At half filling (nu = 1/2), the upper and lower poles are Eph and Emh, and the gap is gapS.
-/

open Real

namespace HubbardIDecouplingAtomicGreenS

/-- The solution (1 + nu·U/(z−U))/z of the isolated site's equations of motion is the sum of a pole at 0 with weight 1−nu and a pole at U with weight nu. -/
theorem atomic_green_function_partial_fractions (z U nu gat : ℝ) (hz : 0 < z) (hU : 0 < U) (hnu : 0 < nu) (hne : z - U ≠ 0)
    (egat : gat = (1 - nu) / z + nu / (z - U)) :
    (1 + nu * U / (z - U)) / z = gat := by
  subst egat
  field_simp
  ring

/-- Over a common denominator, the atomic Green's function is (z−az)/(z·(z−U)), with az = (1−nu)·U. -/
theorem atomic_green_function_common_denominator (z U nu az gat : ℝ) (hz : 0 < z) (hU : 0 < U) (hnu : 0 < nu) (hne : z - U ≠ 0)
    (hne1 : z * (z - U) ≠ 0) (eaz : az = (1 - nu) * U)
    (egat : gat = (1 - nu) / z + nu / (z - U)) :
    gat = (z - az) / (z * (z - U)) := by
  subst egat eaz
  field_simp
  ring

/-- The self-energy z − 1/gat equals the mean shift nu·U plus a pole at az with residue nu·(1−nu)·U². -/
theorem self_energy_eq_mean_shift_plus_pole (z U nu az gat : ℝ) (hz : 0 < z) (hU : 0 < U) (hnu : 0 < nu) (hne : z - U ≠ 0)
    (hne1 : gat ≠ 0) (hne2 : z - az ≠ 0) (eaz : az = (1 - nu) * U)
    (egat : gat = (1 - nu) / z + nu / (z - U)) :
    z - 1 / gat = nu * U + nu * (1 - nu) * U ^ 2 / (z - az) := by
  subst egat eaz
  grind

/-- The square root of the discriminant ek² − 2·(1−2·nu)·U·ek + U² and the square root of its completed-square form xk² + 4·nu·(1−nu)·U² have the same square. -/
theorem discriminant_completed_square (U ek nu xk Sq Sq2 : ℝ) (hU : 0 < U) (hnu : 0 < nu) (exk : xk = ek - (1 - 2 * nu) * U)
    (eSq : Sq = √(xk ^ 2 + 4 * nu * (1 - nu) * U ^ 2))
    (eSq2 : Sq2 = √(ek ^ 2 - 2 * (1 - 2 * nu) * U * ek + U ^ 2)) :
    Sq ^ 2 = Sq2 ^ 2 := by
  subst eSq2 eSq exk
  ring

/-- The upper pole energy minus the zero az of the atomic Green's function equals (xk + Sq)/2. -/
theorem upper_pole_offset_from_atomic_zero (U ek nu xk Sq Ep az : ℝ) (hU : 0 < U) (hnu : 0 < nu) (exk : xk = ek - (1 - 2 * nu) * U)
    (eSq : Sq = √(xk ^ 2 + 4 * nu * (1 - nu) * U ^ 2)) (eEp : Ep = (U + ek + Sq) / 2)
    (eaz : az = (1 - nu) * U) :
    Ep - az = (xk + Sq) / 2 := by
  subst eaz eEp eSq exk
  ring

/-- The lower pole energy minus the zero az of the atomic Green's function equals (xk − Sq)/2. -/
theorem lower_pole_offset_from_atomic_zero (U ek nu xk Sq Em az : ℝ) (hU : 0 < U) (hnu : 0 < nu) (exk : xk = ek - (1 - 2 * nu) * U)
    (eSq : Sq = √(xk ^ 2 + 4 * nu * (1 - nu) * U ^ 2)) (eEm : Em = (U + ek - Sq) / 2)
    (eaz : az = (1 - nu) * U) :
    Em - az = (xk - Sq) / 2 := by
  subst eaz eEm eSq exk
  ring

/-- At nu = 1/2, the energy of the upper Hubbard band reduces to U/2 + ek/2 + √(ek² + U²)/2. -/
theorem upper_band_at_half_filling (U ek Eph : ℝ) (hU : 0 < U) (eEph : Eph = U / 2 + ek / 2 + √(ek ^ 2 + U ^ 2) / 2) :
    (U + ek + √((ek - (1 - 2 * (1 / 2)) * U) ^ 2 + 4 * (1 / 2) * (1 - 1 / 2) * U ^ 2)) / 2 = Eph := by
  subst eEph
  ring

/-- At nu = 1/2, the energy of the lower Hubbard band reduces to U/2 + ek/2 − √(ek² + U²)/2. -/
theorem lower_band_at_half_filling (U ek Emh : ℝ) (hU : 0 < U) (eEmh : Emh = U / 2 + ek / 2 - √(ek ^ 2 + U ^ 2) / 2) :
    (U + ek - √((ek - (1 - 2 * (1 / 2)) * U) ^ 2 + 4 * (1 / 2) * (1 - 1 / 2) * U ^ 2)) / 2 = Emh := by
  subst eEmh
  ring

/-- At nu = 1/2, the weight (1 − xk/Sq)/2 of the lower pole reduces to (1 − ek/√(ek² + U²))/2. -/
theorem lower_band_weight_at_half_filling (U ek : ℝ) (hU : 0 < U)
    (hne : √((ek - (1 - 2 * (1 / 2)) * U) ^ 2 + 4 * (1 / 2) * (1 - 1 / 2) * U ^ 2) ≠ 0)
    (hne1 : √(ek ^ 2 + U ^ 2) ≠ 0) :
    (1 - (ek - (1 - 2 * (1 / 2)) * U) / √((ek - (1 - 2 * (1 / 2)) * U) ^ 2 + 4 * (1 / 2) * (1 - 1 / 2) * U ^ 2)) / 2 = (1 - ek / √(ek ^ 2 + U ^ 2)) / 2 := by
  ring

/-- At half filling, the bottom of the upper band (ek = −Db) minus the top of the lower band (ek = Db) equals √(Db² + U²) − Db. -/
theorem gap_at_half_filling (U Db gapS : ℝ) (hU : 0 < U) (hDb : 0 < Db) (egapS : gapS = √(Db ^ 2 + U ^ 2) - Db) :
    U / 2 + (-Db) / 2 + √((-Db) ^ 2 + U ^ 2) / 2 - (U / 2 + Db / 2 - √(Db ^ 2 + U ^ 2) / 2) = gapS := by
  subst egapS
  ring

/-- At half filling, the midpoint between the bottom of the upper band and the top of the lower band is U/2. -/
theorem gap_centre_at_half_filling (U Db : ℝ) (hU : 0 < U) (hDb : 0 < Db) :
    (U / 2 + (-Db) / 2 + √((-Db) ^ 2 + U ^ 2) / 2 + (U / 2 + Db / 2 - √(Db ^ 2 + U ^ 2) / 2)) / 2 = U / 2 := by
  ring

/-- At half filling, the upper band's energies at ek = Db and ek = −Db differ by Db, half the free bandwidth, for every U > 0. -/
theorem upper_band_width_at_half_filling (U Db : ℝ) (hU : 0 < U) (hDb : 0 < Db) :
    U / 2 + Db / 2 + √(Db ^ 2 + U ^ 2) / 2 - (U / 2 + (-Db) / 2 + √((-Db) ^ 2 + U ^ 2) / 2) = Db := by
  ring

end HubbardIDecouplingAtomicGreenS
